import Mathlib

/-!
# Emission from a two-state generation centre in silicon

A metal atom in the depleted volume of a silicon pixel forms a generation centre with two charge states. A centre that holds an electron emits it to the conduction band at rate a. A centre without the electron emits a hole to the valence band at rate b, which refills it. Both rates are positive and constant, and carrier capture is neglected. The time since an electron emission, which leaves the centre empty, is tau. The probability that the centre holds the electron at that time is b/(a + b) · (1 − exp(−(a + b) tau)). The noise factor is the ratio of the variance to the mean of the number of electrons emitted by one centre, in the limit of a long exposure.
-/

open Real

namespace EmissionFromATwoStateGeneration

/-- The derivative of the occupation probability with respect to tau equals b times the probability that the centre is empty, minus a times the probability that it holds the electron. -/
theorem occupation_probability_satisfies_rate_equation (a b tau : ℝ) (ha : 0 < a) (hb : 0 < b) (htau : 0 < tau) :
    deriv (fun tau ↦ b / (a + b) * (1 - exp ((-(a + b)) * tau))) tau = b * (1 - b / (a + b) * (1 - exp ((-(a + b)) * tau))) - a * b / (a + b) * (1 - exp ((-(a + b)) * tau)) := by
  have hder : HasDerivAt (fun tau ↦ b / (a + b) * (1 - exp ((-(a + b)) * tau))) _ tau :=
    (((hasDerivAt_id' _).const_mul (-(a + b))).exp.const_sub 1).const_mul (b / (a + b))
  rw [hder.deriv]
  field_simp
  ring

/-- The noise factor written as 1 − 2ab/(a + b)² equals the sum of the squared emission rates divided by the square of their sum. -/
theorem noise_factor_eq_sum_of_squares_form (a b : ℝ) (ha : 0 < a) (hb : 0 < b) :
    1 - 2 * a * b / (a + b) ^ 2 = (a ^ 2 + b ^ 2) / (a + b) ^ 2 := by
  field_simp
  ring

end EmissionFromATwoStateGeneration
